import Mathlib

/-!
# Canting of the coupled moments in a toggle cell with one write line on

A toggle cell has two antiferromagnetically coupled magnetic layers with equal moments m, equal anisotropy fields H_k and a common easy axis. H_J is the field that would saturate the pair if H_k were zero. One write line applies an in-plane field H at 45° to the easy axis. The moments stay in the plane, at angles θ + π/2 − δ and θ − π/2 + δ to that axis, where δ is the canting angle. The energy U obeys

U/(μ₀m) = −H_J/2 + H_k cos²θ + A s² − 2Hsw,

with s = sin δ, A = H_J − H_k cos 2θ and w = cos(θ − π/4). The theorems concern the canting-dependent part, A s² − 2Hsw, at fixed θ. They assume H, A and w are positive and treat s as a real variable.
-/

open Real

namespace CantingOfTheCoupledMomentsIn

/-- The derivative of the canting energy A s² − 2Hsw with respect to s vanishes at s = Hw/A. -/
theorem canting_energy_stationary_point (H A w : ℝ) (hH : 0 < H) (hA : 0 < A) (hw : 0 < w) :
    deriv (fun s ↦ A * s ^ 2 - 2 * H * s * w) (H * w / A) = 0 := by
  have hder : HasDerivAt (fun s ↦ A * s ^ 2 - 2 * H * s * w) _ (H * w / A) :=
    (((hasDerivAt_id' _).fun_pow 2).const_mul A).fun_sub (((hasDerivAt_id' _).const_mul (2 * H)).mul_const w)
  rw [hder.deriv]
  grind

/-- At s = Hw/A, the canting energy A s² − 2Hsw equals −H²w²/A. -/
theorem canting_energy_at_stationary_point (H A w : ℝ) (hH : 0 < H) (hA : 0 < A) (hw : 0 < w) :
    A * (H * w / A) ^ 2 - 2 * H * (H * w / A) * w = (-H ^ 2) * w ^ 2 / A := by
  field_simp
  ring

end CantingOfTheCoupledMomentsIn
